import Mathlib

/-!
# Algebraic saturation of a metal surface by dissociating O₂

In the oxygen pulse of metal atomic layer deposition, an O₂ molecule striking two neighbouring empty sites fills both with probability S₀. Each site holds at most one atom. Adsorbed atoms hop fast enough to be randomly arranged and are never lost. On a large lattice the coverage θ (occupied fraction of sites) then obeys the two-site law dθ/dt = k(1 − θ)². Here t is time and k = 2S₀F/N_s, with F the incident O₂ flux and N_s the sites per unit area. The exposure x is the time integral of k, so x = kt at constant pressure. Ms is the total number of sites of a finite lattice and th its coverage. thA is the coverage of an initially clean surface at constant pressure, and thG the coverage after exposure x from initial coverage th0.
-/

open Real

namespace AlgebraicSaturationOfAMetalSurface

/-- With N = Ms·th atoms on Ms sites, the expression (Ms − N)(Ms − N − 1)/[Ms(Ms − 1)] for the probability that a given pair is empty equals (1 − th)² − th(1 − th)/(Ms − 1). -/
theorem empty_pair_probability_in_terms_of_coverage (th Ms : ℝ) (hth : 0 < th) (hMs : 0 < Ms) (hne : Ms * (Ms - 1) ≠ 0) (hne1 : Ms - 1 ≠ 0) :
    (Ms - Ms * th) * (Ms - Ms * th - 1) / (Ms * (Ms - 1)) = (1 - th) ^ 2 - th * (1 - th) / (Ms - 1) := by
  field_simp
  ring

/-- For a positive initial coverage th0, the coverage thG = 1 − (1 − th0)/[1 + (1 − th0)x] has derivative (1 − thG)² with respect to the exposure x. -/
theorem coverage_versus_exposure_satisfies_two_site_law (x th0 thG : ℝ) (hx : 0 < x) (hth0 : 0 < th0) (hne : 1 + (1 - th0) * x ≠ 0)
    (ethG : thG = 1 - (1 - th0) / (1 + (1 - th0) * x)) :
    deriv (fun x ↦ 1 - (1 - th0) / (1 + (1 - th0) * x)) x = (1 - thG) ^ 2 := by
  subst ethG
  have hder : HasDerivAt (fun x ↦ 1 - (1 - th0) / (1 + (1 - th0) * x)) _ x :=
    ((hasDerivAt_const _ (1 - th0)).fun_div (((hasDerivAt_id' _).const_mul (1 - th0)).const_add 1) hne).const_sub 1
  rw [hder.deriv]
  field_simp
  ring

/-- For the coverage thG reached from a positive initial coverage th0, the reciprocal of the empty fraction, 1/(1 − thG), equals its initial value 1/(1 − th0) plus the exposure x. -/
theorem reciprocal_empty_fraction_grows_by_exposure (x th0 thG : ℝ) (hx : 0 < x) (hth0 : 0 < th0) (hne : 1 + (1 - th0) * x ≠ 0)
    (hne1 : 1 - thG ≠ 0) (hne2 : 1 - th0 ≠ 0)
    (ethG : thG = 1 - (1 - th0) / (1 + (1 - th0) * x)) :
    1 / (1 - thG) = 1 / (1 - th0) + x := by
  subst ethG
  grind

/-- At constant pressure, the coverage thA = kt/(1 + kt) has time derivative k(1 − thA)². -/
theorem constant_pressure_coverage_satisfies_two_site_law (k t thA : ℝ) (hk : 0 < k) (ht : 0 < t) (ethA : thA = k * t / (1 + k * t)) :
    deriv (fun t ↦ k * t / (1 + k * t)) t = k * (1 - thA) ^ 2 := by
  subst ethA
  have hder : HasDerivAt (fun t ↦ k * t / (1 + k * t)) _ t :=
    ((hasDerivAt_id' _).const_mul k).fun_div (((hasDerivAt_id' _).const_mul k).const_add 1) (by positivity)
  rw [hder.deriv]
  field_simp
  ring

/-- Starting from a positive coverage th0, the two-site coverage at exposure x = 1/(1 − th0) is 1 − (1 − th0)/2, so the empty fraction is halved. -/
theorem exposure_that_halves_empty_fraction (th0 : ℝ) (hth0 : 0 < th0) (hne : 1 + (1 - th0) * (1 / (1 - th0)) ≠ 0)
    (hne1 : 1 - th0 ≠ 0) :
    1 - (1 - th0) / (1 + (1 - th0) * (1 / (1 - th0))) = 1 - (1 - th0) / 2 := by
  field_simp
  ring

/-- At constant k, the coverage θ₁ = 1 − exp(−kt) satisfies dθ₁/dt = k(1 − θ₁), the rate law of a reference surface with first-order uptake. -/
theorem exponential_coverage_satisfies_first_order_law (k t : ℝ) (hk : 0 < k) (ht : 0 < t) :
    deriv (fun t ↦ 1 - exp ((-k) * t)) t = k * (1 - (1 - exp ((-k) * t))) := by
  have hder : HasDerivAt (fun t ↦ 1 - exp ((-k) * t)) _ t :=
    ((hasDerivAt_id' _).const_mul (-k)).exp.const_sub 1
  rw [hder.deriv]
  ring

/-- For an initially clean surface at constant pressure, the pulse length t divided by the coverage thA = kt/(1 + kt) equals t + 1/k. -/
theorem pulse_length_over_coverage_is_linear_in_pulse_length (k t thA : ℝ) (hk : 0 < k) (ht : 0 < t) (ethA : thA = k * t / (1 + k * t)) :
    t / thA = t + 1 / k := by
  subst ethA
  field_simp
  ring

/-- For an initially clean surface with coverage x/(1 + x), the relative gain in coverage on doubling the exposure from x to 2x equals the empty fraction left at exposure 2x. -/
theorem gain_on_doubling_exposure_equals_remaining_empty_fraction (x : ℝ) (hx : 0 < x) :
    2 * x / (1 + 2 * x) / (x / (1 + x)) - 1 = 1 - 2 * x / (1 + 2 * x) := by
  field_simp
  ring

end AlgebraicSaturationOfAMetalSurface
